import Mathlib

/-!
# Spring extensions and a dispersion identity for the diatomic chain

Heavy and light atoms alternate along a chain with equal harmonic nearest-neighbour springs. Four atoms closed into a ring, heavy on sites 1 and 3, move along the ring. Apart from a uniform translation, their displacements combine three patterns: the heavy atoms move oppositely by al and −al, the light atoms by be and −be, and ch is the displacement of the light sublattice minus that of the heavy one. The springs, numbered around the ring from the one between sites 1 and 2, have cubic energy fa·d³/3 (first and third) or fb·d³/3 (second and fourth), where d is the extension.

For the infinite chain, p is the heavy-to-light mass ratio and s = sin²(k/2), with k the phase per two-atom cell. Y(k) = (p + 1)² − 4ps is the square of half the difference between the squared optical and acoustic frequencies, these being measured in units of spring constant over heavy mass.
-/

open Real

namespace SpringExtensionsAndADispersionIdentity

/-- The squared extensions of the four springs add up to four times the sum of the squared pattern amplitudes, with no mixed products. -/
theorem sum_sq_extensions_eq_four_mul_sum_sq_amplitudes (al be ch : ℝ) :
    ((-al) + be + ch) ^ 2 + ((-al) - be - ch) ^ 2 + (al - be + ch) ^ 2 + (al + be - ch) ^ 2 = 4 * (al ^ 2 + be ^ 2 + ch ^ 2) := by
  ring

/-- The cubic energy of the four springs, written in the pattern amplitudes, consists of a ch³ term, a term coupling ch to al² + be², and an al·be·ch term. The first two are proportional to fa − fb, the last to fa + fb. -/
theorem cubic_energy_in_pattern_amplitudes (al be ch fa fb : ℝ) :
    (fa * (((-al) + be + ch) ^ 3 + (al - be + ch) ^ 3) + fb * (((-al) - be - ch) ^ 3 + (al + be - ch) ^ 3)) / 3 = 2 * (fa - fb) * ch ^ 3 / 3 + 2 * (fa - fb) * ch * (al ^ 2 + be ^ 2) - 4 * (fa + fb) * al * be * ch := by
  ring

/-- For positive p and s, the difference Y(2k) − (2s − 1)²·Y(k), with Y(2k) = (p + 1)² − 16ps(1 − s), equals 4s[(1 − s)(p − 1)² + p(2s − 1)²]. -/
theorem dispersion_radicand_difference_at_doubled_phase (p s : ℝ) (hp : 0 < p) (hs : 0 < s) :
    (p + 1) ^ 2 - 16 * p * s * (1 - s) - (2 * s - 1) ^ 2 * ((p + 1) ^ 2 - 4 * p * s) = 4 * s * ((1 - s) * (p - 1) ^ 2 + p * (2 * s - 1) ^ 2) := by
  ring

end SpringExtensionsAndADispersionIdentity
